import Mathlib

/-!
# Two algebraic steps for complementary shells: electron pair counts and the levels of an octahedral d¹ ion

In the first theorem, l is the orbital quantum number of a shell with 4l + 2 spin orbitals, and n is its number of electrons. The complementary configuration has 4l + 2 − n electrons. Each electron pair contributes the Slater integral F⁰ to the Coulomb energy.

The second theorem concerns one d electron in a regular octahedral crystal field with spin–orbit coupling. Here x is the crystal-field splitting Δ between the t₂g and e_g orbitals, and y is the spin–orbit constant ζ. The levels, taken as given, are a doublet at −2x/5 + y and two quartets at x/10 − y/4 ± D/2, where D = √(x² + xy + 25y²/4) is the separation of the quartets.

All variables are treated as positive real numbers, and both theorems are polynomial identities.
-/

open Real

namespace TwoAlgebraicStepsForComplementaryShells

/-- The number of pairs among 4l + 2 − n electrons minus the number of pairs among n electrons is (2l + 1 − n)(4l + 1). This is the coefficient of F⁰ in the Coulomb energy of the complementary configuration minus that of the original one. -/
theorem complementary_shell_pair_count_difference (l n : ℝ) (hl : 0 < l) (hn : 0 < n) :
    ((4 * l + 2 - n) * (4 * l + 1 - n) - n * (n - 1)) / 2 = (2 * l + 1 - n) * (4 * l + 1) := by
  ring

/-- The squared separation of the two quartets, D² = x² + xy + 25y²/4, exceeds (x − 5y/2)² by 6xy, six times the product of the crystal-field splitting and the spin–orbit constant. -/
theorem quartet_separation_squared_excess (x y : ℝ) (hx : 0 < x) (hy : 0 < y) :
    x ^ 2 + x * y + 25 * y ^ 2 / 4 - (x - 5 * y / 2) ^ 2 = 6 * x * y := by
  ring

end TwoAlgebraicStepsForComplementaryShells
